import Mathlib

/-!
# Metal chloride vapour over an oxide in dry and steam-laden HCl

An excess of pure metal oxide MO reacts with HCl by MO + 2HCl = MCl₂(g) + H₂O. The gases are ideal, and MCl₂ is the only metal-bearing vapour. The equilibrium constant is k = p(MCl₂)·p(H₂O)/p(HCl)².

In the dry oxygen feed, q is the HCl pressure before any reaction and a is the fraction of this HCl converted by 4HCl + O₂ = 2H₂O + 2Cl₂. The HCl and water pressures there, (1 − a)q and aq/2, neglect the chloride reaction itself.

In the steam feed there is no such conversion, and the HCl consumed and water formed by the chloride reaction are counted. Here u is the feed's HCl pressure divided by its steam pressure, and the MCl₂ pressure divided by the feed's HCl pressure is y = 2ku/(1 + 4ku + √(1 + 4ku(2 + u))).
-/

open Real

namespace MetalChlorideVapourOverAnOxide

/-- For HCl pressure (1 − a)q and water pressure aq/2, the equilibrium expression for the MCl₂ pressure equals 2k(1 − a)²q/a. -/
theorem dry_feed_chloride_pressure (k a q : ℝ) (hk : 0 < k) (ha : 0 < a) (hq : 0 < q) :
    k * ((1 - a) * q) ^ 2 / (a * q / 2) = 2 * k * (1 - a) ^ 2 * q / a := by
  field_simp

/-- In the steam feed, the derivative of y, the ratio of MCl₂ pressure to feed HCl pressure, with respect to u is k at u = 0. -/
theorem steam_feed_chloride_ratio_deriv_at_zero (k : ℝ) (hk : 0 < k) (hne : 1 + 4 * k * 0 + √(1 + 4 * k * 0 * (2 + 0)) ≠ 0) :
    deriv (fun u ↦ u * (2 * k / (1 + 4 * k * u + √(1 + 4 * k * u * (2 + u))))) 0 = k := by
  have hder : HasDerivAt (fun u ↦ u * (2 * k / (1 + 4 * k * u + √(1 + 4 * k * u * (2 + u))))) _ 0 :=
    (hasDerivAt_id' _).fun_mul ((hasDerivAt_const _ (2 * k)).fun_div ((((hasDerivAt_id' _).const_mul (4 * k)).const_add 1).fun_add (((((hasDerivAt_id' _).const_mul (4 * k)).fun_mul ((hasDerivAt_id' _).const_add 2)).const_add 1).sqrt (by positivity))) (by positivity))
  rw [hder.deriv]
  norm_num

/-- In the steam feed, the logarithm of y/u, written in its form without division by u, has the derivative −4k with respect to u at u = 0. -/
theorem steam_feed_log_ratio_over_u_deriv_at_zero (k : ℝ) (hk : 0 < k) (hne : 1 + 4 * k * 0 + √(1 + 4 * k * 0 * (2 + 0)) ≠ 0) :
    deriv (fun u ↦ log (2 * k / (1 + 4 * k * u + √(1 + 4 * k * u * (2 + u))))) 0 = (-4) * k := by
  have hder : HasDerivAt (fun u ↦ log (2 * k / (1 + 4 * k * u + √(1 + 4 * k * u * (2 + u))))) _ 0 :=
    ((hasDerivAt_const _ (2 * k)).fun_div ((((hasDerivAt_id' _).const_mul (4 * k)).const_add 1).fun_add (((((hasDerivAt_id' _).const_mul (4 * k)).fun_mul ((hasDerivAt_id' _).const_add 2)).const_add 1).sqrt (by positivity))) (by positivity)).log (by positivity)
  rw [hder.deriv]
  grind

end MetalChlorideVapourOverAnOxide
